import Mathlib

/-!
# Concentration gradient of nitrogen atoms diffusing and recombining in a nitride film

A nitride film grows on silicon under a plasma. Mobile N atoms diffuse through it with constant coefficient Ds and recombine in pairs, ks·Cs² atoms being lost per unit volume and time, where Cs is their local concentration and ks is constant. The profile is taken as steady, so Ds·Cs″ = ks·Cs², with primes denoting derivatives with respect to depth from the plasma side. The plasma fixes the surface concentration. The silicon interface absorbs the atoms: there Cs = 0 and the flux is Js = −Ds·Cs′.

Integrating once from the interface gives the magnitude of the gradient as a function of concentration, g(Cs) = √((Js/Ds)² + 2·ks·Cs³/(3·Ds)). In the theorems, deriv is the derivative with respect to Cs. The length Ls is defined by Js = 3·Ds²/(2·ks·Ls³), and u = 2·ks·Ls²·Cs/(3·Ds) is the dimensionless concentration. All variables in the theorems are positive.
-/

open Real

namespace ConcentrationGradientOfNitrogenAtomsDiffusing

/-- The gradient magnitude g(Cs) = √((Js/Ds)² + 2·ks·Cs³/(3·Ds)) satisfies Ds·g·dg/dCs = ks·Cs². This is the steady balance of diffusion and recombination with Cs″ written as g·dg/dCs. -/
theorem gradient_magnitude_satisfies_diffusion_recombination_balance (Cs Js Ds ks : ℝ) (hCs : 0 < Cs) (hJs : 0 < Js) (hDs : 0 < Ds) (hks : 0 < ks) :
    Ds * √((Js / Ds) ^ 2 + 2 * ks * Cs ^ 3 / (3 * Ds)) * deriv (fun Cs ↦ √((Js / Ds) ^ 2 + 2 * ks * Cs ^ 3 / (3 * Ds))) Cs = ks * Cs ^ 2 := by
  have hder : HasDerivAt (fun Cs ↦ √((Js / Ds) ^ 2 + 2 * ks * Cs ^ 3 / (3 * Ds))) _ Cs :=
    (((((hasDerivAt_id' _).fun_pow 3).const_mul (2 * ks)).div_const (3 * Ds)).const_add ((Js / Ds) ^ 2)).sqrt (by positivity)
  rw [hder.deriv]
  field_simp
  ring

/-- Substituting Js = 3·Ds²/(2·ks·Ls³) and Cs = 3·Ds·u/(2·ks·Ls²) turns the squared concentration gradient (Js/Ds)² + 2·ks·Cs³/(3·Ds) into (3·Ds/(2·ks·Ls³))²·(1 + u³). -/
theorem squared_gradient_in_dimensionless_concentration (u Ds ks Ls : ℝ) (hu : 0 < u) (hDs : 0 < Ds) (hks : 0 < ks) (hLs : 0 < Ls) :
    (3 * Ds ^ 2 / (2 * ks * Ls ^ 3) / Ds) ^ 2 + 2 * ks * (3 * Ds * u / (2 * ks * Ls ^ 2)) ^ 3 / (3 * Ds) = (3 * Ds / (2 * ks * Ls ^ 3)) ^ 2 * (1 + u ^ 3) := by
  field_simp

end ConcentrationGradientOfNitrogenAtomsDiffusing
